import Mathlib

/-!
# Band warping at a Γ₈ quartet in a cubic crystal

Independent electrons move in a cubic crystal with inversion and time-reversal symmetry. Near an isolated Γ₈ quartet at k = 0, the two branches are taken to be, to second order, E∓ = E₀ + κ[γ₁k² ∓ 2√R]. Here κ = ħ²/(2mₑ), γ₁, γ₂, γ₃ are the Luttinger parameters, and the radicand is R = γ₂²k⁴ + 3(γ₃² − γ₂²)Ω.

The symbols g2 and g3 stand for γ₂ and γ₃. In the sum-of-squares identity, x, y, z are the components of k, k2 is k², and Om is Ω = x²y² + y²z² + z²x².

The hopping theorem concerns a tight-binding perovskite model with cation–anion hopping energy Vs. There x is the component of k along the bond times the lattice constant, and lam scales k, so the Bloch matrix element is 2·Vs·sin(lam·x/2).
-/

open Real

namespace BandWarpingAtAQuartetIn

/-- For positive hopping Vs, the derivative of the cation–anion matrix element 2·Vs·sin(lam·x/2) with respect to lam, at lam = 0, is Vs·x. -/
theorem cation_anion_element_slope_at_zone_centre (x Vs : ℝ) (hVs : 0 < Vs) :
    deriv (fun lam ↦ 2 * Vs * sin (lam * x / 2)) 0 = Vs * x := by
  have hder : HasDerivAt (fun lam ↦ 2 * Vs * sin (lam * x / 2)) _ 0 :=
    (((hasDerivAt_id' _).mul_const x).div_const 2).sin.const_mul (2 * Vs)
  rw [hder.deriv]
  simp
  ring

/-- For any wave vector (x, y, z), the sum ¾(x² − y²)² + ¼(2z² − x² − y²)² equals k⁴ − 3Ω. -/
theorem sum_of_squares_eq_k_fourth_sub_three_omega (x y z Om k2 : ℝ) (eOm : Om = x ^ 2 * y ^ 2 + y ^ 2 * z ^ 2 + z ^ 2 * x ^ 2)
    (ek2 : k2 = x ^ 2 + y ^ 2 + z ^ 2) :
    3 / 4 * (x ^ 2 - y ^ 2) ^ 2 + (2 * z ^ 2 - x ^ 2 - y ^ 2) ^ 2 / 4 = k2 ^ 2 - 3 * Om := by
  subst ek2 eOm
  ring

/-- At k = (1, 0, 0), along the cube edge, the radicand R equals γ₂². -/
theorem radicand_at_100_eq_gamma2_sq (g2 g3 : ℝ) :
    g2 ^ 2 * (1 ^ 2 + 0 ^ 2 + 0 ^ 2) ^ 2 + 3 * (g3 ^ 2 - g2 ^ 2) * (1 ^ 2 * 0 ^ 2 + 0 ^ 2 * 0 ^ 2 + 0 ^ 2 * 1 ^ 2) = g2 ^ 2 := by
  ring

/-- At k = (1, 1, 1), along the body diagonal, the radicand R divided by k⁴ = 9 equals γ₃². -/
theorem radicand_over_k_fourth_at_111_eq_gamma3_sq (g2 g3 : ℝ) :
    (g2 ^ 2 * (1 ^ 2 + 1 ^ 2 + 1 ^ 2) ^ 2 + 3 * (g3 ^ 2 - g2 ^ 2) * (1 ^ 2 * 1 ^ 2 + 1 ^ 2 * 1 ^ 2 + 1 ^ 2 * 1 ^ 2)) / 9 = g3 ^ 2 := by
  ring

/-- At k = (1, 1, 0), along the face diagonal, four times the radicand R divided by k⁴ = 4 equals γ₂² + 3γ₃². -/
theorem four_radicand_over_k_fourth_at_110_eq_gamma2_sq_add_three_gamma3_sq (g2 g3 : ℝ) :
    4 * (g2 ^ 2 * (1 ^ 2 + 1 ^ 2 + 0 ^ 2) ^ 2 + 3 * (g3 ^ 2 - g2 ^ 2) * (1 ^ 2 * 1 ^ 2 + 1 ^ 2 * 0 ^ 2 + 0 ^ 2 * 1 ^ 2)) / 4 = g2 ^ 2 + 3 * g3 ^ 2 := by
  ring

end BandWarpingAtAQuartetIn
